import Mathlib

/-!
# Phonon transmission and conductance prefactor of a weakly bonded interface

Two solids are joined by a uniform, massless, harmonic spring layer of zero thickness, with stiffness k per area. Phonons are treated as scalar waves without dispersion, independent for each polarisation, and cross the interface elastically. Solid i (1 or 2) has elastic modulus cᵢ, sound speed vᵢ and impedance Zᵢ = cᵢ/vᵢ. For a wave of angular frequency w that travels at angle θᵢ to the interface normal in solid i, zᵢ = Zᵢ cos θᵢ is the normal impedance, and al is the fraction of the incident energy that is transmitted. The conductance prefactor belongs to the case v₂ < v₁, at temperatures far above the cutoff of the spring layer and far below the Debye temperature. Phonons arrive there with a Bose distribution.
-/

open Real

namespace PhononTransmissionAndConductancePrefactorOf

/-- If the transmitted energy fraction is 4·z1·z2 / ((z1 + z2)² + (w·z1·z2/k)²), it equals the perfect-joint value 4·z1·z2/(z1 + z2)² times the low-pass factor 1/(1 + (w/ω_c)²), with cutoff ω_c = k(z1 + z2)/(z1·z2). -/
theorem transmission_eq_perfect_joint_mul_low_pass (z1 z2 w k al : ℝ) (hz1 : 0 < z1) (hz2 : 0 < z2) (hw : 0 < w) (hk : 0 < k)
    (eal : al = 4 * z1 * z2 / ((z1 + z2) ^ 2 + (w * z1 * z2 / k) ^ 2)) :
    al = 4 * z1 * z2 / (z1 + z2) ^ 2 / (1 + (w * z1 * z2 / (k * (z1 + z2))) ^ 2) := by
  subst eal
  field_simp

/-- The flux prefactor 1/(4π²v1²), the transmission factor 4k²/(Z₁Z₂), the factor v1/v2 from the integral over angles and π²/3 from the integral over frequency multiply to k²/(3·c1·c2), in which the sound speeds cancel. -/
theorem filtered_conductance_prefactor_eq (k v1 v2 c1 c2 : ℝ) (hk : 0 < k) (hv1 : 0 < v1) (hv2 : 0 < v2) (hc1 : 0 < c1)
    (hc2 : 0 < c2) :
    1 / (4 * π ^ 2 * v1 ^ 2) * 4 * k ^ 2 / (c1 / v1 * (c2 / v2)) * (v1 / v2) * π ^ 2 / 3 = k ^ 2 / (3 * c1 * c2) := by
  field_simp

end PhononTransmissionAndConductancePrefactorOf
